import Mathlib

/-!
# Electron screening of an ion: density of states, level occupation and the sign of the charge

An ion is screened by independent electrons in gs uncoupled, isotropic, parabolic valleys with mass ms. hs is the reduced Planck constant ħ and k the wave number. With two spin states, the states up to k number 2·gs·k³/(6π²) per volume, and the energy rises with k at the rate hs²·k/ms.

In a smaller model, each valley and spin has one level per cell. y is the level energy and u the chemical potential, both divided by k_BT. fs is the occupation of a level without the ion, and xs is one divided by the number of these states per cell. Neutrality fixes the level shift caused by an ion of charge +e or −e. The sizes of the two shifts are compared through the products fs²((1 − fs)² − xs²) and (1 − fs)²(fs² − xs²): the shift for +e is the smaller one when the first product is larger.
-/

open Real

namespace ElectronScreeningOfAnIonDensity

/-- The derivative of the number of states per volume with respect to the wave number, divided by the rate at which the energy rises with wave number, equals the density of states gs·ms·k/(π²·hs²). -/
theorem density_of_states_from_state_count (k ms hs gs : ℝ) (hk : 0 < k) (hms : 0 < ms) (hhs : 0 < hs) (hgs : 0 < gs) :
    deriv (fun k ↦ 2 * gs * k ^ 3 / (6 * π ^ 2)) k * ms / (hs ^ 2 * k) = gs * ms * k / (π ^ 2 * hs ^ 2) := by
  have hder : HasDerivAt (fun k ↦ 2 * gs * k ^ 3 / (6 * π ^ 2)) _ k :=
    (((hasDerivAt_id' _).fun_pow 3).const_mul (2 * gs)).div_const (6 * π ^ 2)
  rw [hder.deriv]
  field_simp
  ring

/-- The derivative of the Fermi occupation of a level with respect to u, the chemical potential divided by k_BT, equals the occupation times one minus the occupation. -/
theorem deriv_fermi_occupation_wrt_reduced_chemical_potential (y u : ℝ) (hy : 0 < y) (hu : 0 < u) :
    deriv (fun u ↦ 1 / (exp (y - u) + 1)) u = 1 / (exp (y - u) + 1) * (1 - 1 / (exp (y - u) + 1)) := by
  have hder : HasDerivAt (fun u ↦ 1 / (exp (y - u) + 1)) _ u :=
    (hasDerivAt_const _ 1).fun_div (((hasDerivAt_id' _).const_sub y).exp.add_const 1) (by positivity)
  rw [hder.deriv]
  field_simp
  ring

/-- The difference of the two products that compare the level shifts for the two signs of the ion equals xs²(1 − 2·fs). -/
theorem level_shift_comparison_difference (fs xs : ℝ) (hfs : 0 < fs) (hxs : 0 < xs) :
    fs ^ 2 * ((1 - fs) ^ 2 - xs ^ 2) - (1 - fs) ^ 2 * (fs ^ 2 - xs ^ 2) = xs ^ 2 * (1 - 2 * fs) := by
  ring

end ElectronScreeningOfAnIonDensity
